import Mathlib

/-!
# Kinetic temperature of a periodic cell: centre-of-mass energy and fluctuations at fixed energy

A simulation reads the temperature of classical atoms in a periodic cell from their kinetic energy. The first theorem concerns three atoms of equal mass ms along one axis: vc is the centre-of-mass velocity, and v1, v2 and −(v1 + v2) are the velocities relative to it.

The others concern a cell with zero total momentum, sampled microcanonically at fixed energy E = K + U, with kinetic energy K and potential energy U measured from its minimum. Here fs is the number of free internal momenta. The configuration volume between U and U + dU is assumed proportional to U^(gs/2 − 1) dU, so gs is twice the configurational heat capacity divided by Boltzmann's constant. K then has a beta distribution, whose moments are taken as given: ⟨K⟩/E = fs/(fs + gs) and ⟨K²⟩/E² = fs(fs + 2)/((fs + gs)(fs + gs + 2)). The canonical relative variance of K is 2/fs.
-/

open Real

namespace KineticTemperatureOfAPeriodicCell

/-- For three atoms of equal mass ms moving along one axis, the kinetic energy in the frame of the cell equals the kinetic energy relative to the centre of mass plus the centre-of-mass energy 3·ms·vc²/2. -/
theorem three_atom_kinetic_energy_splits_into_internal_and_centre_of_mass (v1 v2 vc ms : ℝ) (hms : 0 < ms) :
    ms * ((v1 + vc) ^ 2 + (v2 + vc) ^ 2 + (vc - v1 - v2) ^ 2) / 2 = ms * (v1 ^ 2 + v2 ^ 2 + (v1 + v2) ^ 2) / 2 + 3 * ms * vc ^ 2 / 2 := by
  ring

/-- With the given fixed-energy moments, the relative variance ⟨K²⟩/⟨K⟩² − 1 equals the canonical value 2/fs multiplied by the factor gs/(fs + gs + 2). -/
theorem relative_variance_of_kinetic_energy_at_fixed_energy (fs gs : ℝ) (hfs : 0 < fs) (hgs : 0 < gs) :
    fs * (fs + 2) / ((fs + gs) * (fs + gs + 2)) / (fs / (fs + gs)) ^ 2 - 1 = 2 / fs * gs / (fs + gs + 2) := by
  field_simp
  ring

/-- At fixed fs, the derivative with respect to gs of the factor gs/(fs + gs + 2), the ratio of the fixed-energy to the canonical relative variance, is the positive quantity (fs + 2)/(fs + gs + 2)². -/
theorem derivative_of_variance_factor_in_heat_capacity_parameter (fs gs : ℝ) (hfs : 0 < fs) (hgs : 0 < gs) :
    deriv (fun gs ↦ gs / (fs + gs + 2)) gs = (fs + 2) / (fs + gs + 2) ^ 2 := by
  have hder : HasDerivAt (fun gs ↦ gs / (fs + gs + 2)) _ gs :=
    (hasDerivAt_id' _).fun_div (((hasDerivAt_id' _).const_add fs).add_const 2) (by positivity)
  rw [hder.deriv]
  ring

end KineticTemperatureOfAPeriodicCell
